import Mathlib

/-!
# Off-centre wire cathode in a tube: first-order effect of electrode kinetics

A wire cathode of radius ga lies inside an unpolarised tubular anode of inner radius gb, their parallel axes gd apart; gQ = gb² − (ga + gd)². In bipolar coordinates (η, s), with foci 2·cc apart, the wire is η = al, the tube η = be, and ta = al − be. The electrolyte potential φ obeys Laplace's equation, with φ = V at the tube and linear kinetics φ = λ ∂φ/∂n at the wire. Here n points into the solution and λ is conductivity times area-specific polarisation resistance. Expand φ = φ₀ + λφ₁ + …; q0 is (∂φ₀/∂n)/V at the wire, and

φ₁/V = [cosh(al)·(η − be)/ta − cos(s)·sinh(η − be)/sinh(ta)]/(cc·ta).

To first order, kinetics reduce the excess over 1 of the nearest-to-farthest current density ratio by the fraction (λ/ga)·S, where S = (ga² + gb² − gd²)/gQ.
-/

open Real

namespace OffCentreWireCathodeInA

/-- At the wire, η = al, and for angular coordinate s > 0, the expression for φ₁/V equals q0 = (cosh(al) − cos(s))/(cc·ta), the value required by the kinetic condition at first order. -/
theorem first_order_potential_matches_wire_condition (be ta cc s al q0 : ℝ) (hbe : 0 < be) (hta : 0 < ta) (hcc : 0 < cc) (hs : 0 < s)
    (eal : al = be + ta) (eq0 : q0 = (cosh al - cos s) / (cc * ta)) :
    (cosh (be + ta) * (al - be) / ta - cos s * sinh (al - be) / sinh ta) / (cc * ta) = q0 := by
  subst eq0 eal
  field_simp
  ring

/-- With the radii ga, gb and the axis displacement gd given by their bipolar expressions, and gQ ≠ 0, the geometry factor S = (ga² + gb² − gd²)/gQ equals 1 + 2·ga·(ga + gd)/gQ. -/
theorem geometry_factor_eq_one_plus_wire_term (be ta cc al ga gb gd gQ : ℝ) (hbe : 0 < be) (hta : 0 < ta) (hcc : 0 < cc) (hne : gQ ≠ 0)
    (eal : al = be + ta) (ega : ga = cc / sinh al) (egb : gb = cc / sinh be)
    (egd : gd = cc * (cosh be / sinh be - cosh al / sinh al))
    (egQ : gQ = gb ^ 2 - (ga + gd) ^ 2) :
    (ga ^ 2 + gb ^ 2 - gd ^ 2) / gQ = 1 + 2 * ga * (ga + gd) / gQ := by
  subst egQ egd egb ega eal
  grind

end OffCentreWireCathodeInA
